import Mathlib

/-!
# Thermal expansion of mask glass near its zero-expansion temperature

An unloaded glass plate at uniform absolute temperature t has the linear expansion coefficient sv·(t−tz), with slope sv>0 and zero-expansion temperature tz. It goes from temperature t1 to t2; Ls is a length at t1. With the coefficient referred to the current length, the logarithmic strain is (sv/2)·((t−tz)²−(t1−tz)²); ph is a formal factor scaling this strain. With the coefficient referred to Ls, the linear thermal strain gg is taken to be quadratic in t−t1. The isotropic free energy density contains the volume terms −3·Bs·gg·vv+(Bs/2)·vv², with bulk modulus Bs and strain trace vv. In the symmetry statement, Dd is a temperature offset from tz. In the warm-up, Dd is the final temperature rise, tt is time, Cc is the heat capacity and hh the conductance to a sink at t1, both per unit area, and hh·Dd is the absorbed flux.
-/

open Real

namespace ThermalExpansionOfMaskGlassNear

/-- For the length Ls·exp((sv/2)·((t−tz)²−(t1−tz)²)), the derivative with respect to temperature divided by the length itself equals the expansion coefficient sv·(t−tz). -/
theorem exponential_length_solves_expansion_law (t t1 tz sv Ls : ℝ) (ht : 0 < t) (ht1 : 0 < t1) (htz : 0 < tz) (hsv : 0 < sv)
    (hLs : 0 < Ls) :
    deriv (fun t ↦ Ls * exp (sv / 2 * ((t - tz) ^ 2 - (t1 - tz) ^ 2))) t / (Ls * exp (sv / 2 * ((t - tz) ^ 2 - (t1 - tz) ^ 2))) = sv * (t - tz) := by
  have hder : HasDerivAt (fun t ↦ Ls * exp (sv / 2 * ((t - tz) ^ 2 - (t1 - tz) ^ 2))) _ t :=
    (((((hasDerivAt_id' _).sub_const tz).fun_pow 2).sub_const ((t1 - tz) ^ 2)).const_mul (sv / 2)).exp.const_mul Ls
  rw [hder.deriv]
  field_simp
  ring

/-- Let the logarithmic strain between t1 and t2 be scaled by ph. The derivative of the length change Ls·(exp(scaled strain)−1) with respect to ph at ph = 0, its first-order term, is (sv·Ls/2)·((t2−tz)²−(t1−tz)²). -/
theorem length_change_to_first_order_in_strain (t1 t2 tz sv Ls : ℝ) (ht1 : 0 < t1) (ht2 : 0 < t2) (htz : 0 < tz) (hsv : 0 < sv)
    (hLs : 0 < Ls) :
    deriv (fun ph ↦ Ls * (exp (ph * sv / 2 * ((t2 - tz) ^ 2 - (t1 - tz) ^ 2)) - 1)) 0 = sv * Ls / 2 * ((t2 - tz) ^ 2 - (t1 - tz) ^ 2) := by
  have hder : HasDerivAt (fun ph ↦ Ls * (exp (ph * sv / 2 * ((t2 - tz) ^ 2 - (t1 - tz) ^ 2)) - 1)) _ 0 :=
    (((((hasDerivAt_id' _).mul_const sv).div_const 2).mul_const ((t2 - tz) ^ 2 - (t1 - tz) ^ 2)).exp.sub_const 1).const_mul Ls
  rw [hder.deriv]
  simp
  ring

/-- The volume terms of the free energy density equal −(9/2)·Bs·gg², which does not contain the strain trace vv, plus the square term (Bs/2)·(vv−3·gg)². -/
theorem free_energy_volume_terms_complete_square (Bs vv gg : ℝ) (hBs : 0 < Bs) :
    (-3) * Bs * gg * vv + Bs / 2 * vv ^ 2 = (-9) / 2 * Bs * gg ^ 2 + Bs / 2 * (vv - 3 * gg) ^ 2 := by
  ring

/-- The temperature derivative of the thermal strain sv·(t1−tz)·(t−t1)+(sv/2)·(t−t1)² is the expansion coefficient sv·(t−tz). -/
theorem quadratic_strain_derivative_eq_expansion_coefficient (t t1 tz sv : ℝ) (ht : 0 < t) (ht1 : 0 < t1) (htz : 0 < tz) (hsv : 0 < sv) :
    deriv (fun t ↦ sv * (t1 - tz) * (t - t1) + sv / 2 * (t - t1) ^ 2) t = sv * (t - tz) := by
  have hder : HasDerivAt (fun t ↦ sv * (t1 - tz) * (t - t1) + sv / 2 * (t - t1) ^ 2) _ t :=
    (((hasDerivAt_id' _).sub_const t1).const_mul (sv * (t1 - tz))).fun_add ((((hasDerivAt_id' _).sub_const t1).fun_pow 2).const_mul (sv / 2))
  rw [hder.deriv]
  ring

/-- The thermal strain sv·(t1−tz)·(t−t1)+(sv/2)·(t−t1)² equals (sv/2)·((t−tz)²−(t1−tz)²). -/
theorem thermal_strain_eq_difference_of_squares (t t1 tz sv : ℝ) (ht : 0 < t) (ht1 : 0 < t1) (htz : 0 < tz) (hsv : 0 < sv) :
    sv * (t1 - tz) * (t - t1) + sv / 2 * (t - t1) ^ 2 = sv / 2 * ((t - tz) ^ 2 - (t1 - tz) ^ 2) := by
  ring

/-- The quadratic thermal strain has the same value at the temperatures tz+Dd and tz−Dd. -/
theorem thermal_strain_symmetric_about_zero_expansion_temperature (t1 tz sv Dd : ℝ) (ht1 : 0 < t1) (htz : 0 < tz) (hsv : 0 < sv) (hDd : 0 < Dd) :
    sv * (t1 - tz) * (tz + Dd - t1) + sv / 2 * (tz + Dd - t1) ^ 2 = sv * (t1 - tz) * (tz - Dd - t1) + sv / 2 * (tz - Dd - t1) ^ 2 := by
  ring

/-- For the temperature rise Dd·(1−exp(−hh·tt/Cc)), the rate of heat storage plus the heat loss to the sink, both per unit area, equals the absorbed flux hh·Dd at every positive time. -/
theorem exponential_warm_up_satisfies_energy_balance (Dd Cc hh tt : ℝ) (hDd : 0 < Dd) (hCc : 0 < Cc) (hhh : 0 < hh) (htt : 0 < tt) :
    Cc * deriv (fun tt ↦ Dd * (1 - exp ((-hh) * tt / Cc))) tt + hh * Dd * (1 - exp ((-hh) * tt / Cc)) = hh * Dd := by
  have hder : HasDerivAt (fun tt ↦ Dd * (1 - exp ((-hh) * tt / Cc))) _ tt :=
    ((((hasDerivAt_id' _).const_mul (-hh)).div_const Cc).exp.const_sub 1).const_mul Dd
  rw [hder.deriv]
  field_simp
  ring

/-- The derivative of the first-order length change (sv·Ls/2)·((t2−tz)²−(t1−tz)²) with respect to the zero-expansion temperature tz is −sv·Ls·(t2−t1). -/
theorem length_change_sensitivity_to_zero_expansion_temperature (t1 t2 tz sv Ls : ℝ) (ht1 : 0 < t1) (ht2 : 0 < t2) (htz : 0 < tz) (hsv : 0 < sv)
    (hLs : 0 < Ls) :
    deriv (fun tz ↦ sv * Ls / 2 * ((t2 - tz) ^ 2 - (t1 - tz) ^ 2)) tz = (-sv) * Ls * (t2 - t1) := by
  have hder : HasDerivAt (fun tz ↦ sv * Ls / 2 * ((t2 - tz) ^ 2 - (t1 - tz) ^ 2)) _ tz :=
    ((((hasDerivAt_id' _).const_sub t2).fun_pow 2).fun_sub (((hasDerivAt_id' _).const_sub t1).fun_pow 2)).const_mul (sv * Ls / 2)
  rw [hder.deriv]
  ring

end ThermalExpansionOfMaskGlassNear
